import Mathlib

/-!
# Electroplated gold pads: unequal currents, interface charging and cooling

Gold pads are plated from a bath.

Two pads of equal area carry the current densities j₀(1 + d) and j₀(1 − d). The share of a current density j that deposits gold is 1 − bb·j/j₀.

A constant current is switched on at a pad at rest. Its interface is a capacitance in parallel with a linear reaction resistance, and tc is their product. At the time s after switch-on, jr is the reaction current divided by the total current.

A cubic gold film, deposited warm and stress-free, cools on a rigid substrate that does not contract. A free film would shrink by the strain y along each edge, and k is the ratio C₁₂/C₁₁ of elastic constants. Relative to the thickness computed with the unstressed cold density, the film is deposited with thickness (1 + y)³, and cooling multiplies this by 1 − y − 2ky.
-/

open Real

namespace ElectroplatedGoldPadsUnequalCurrentsInterface

/-- The mean current density that deposits gold on the two pads, in units of j₀, is 1 − bb(1 + d²). -/
theorem mean_gold_current_of_two_pads (bb d : ℝ) (hbb : 0 < bb) (hd : 0 < d) :
    ((1 + d) * (1 - bb * (1 + d)) + (1 - d) * (1 - bb * (1 - d))) / 2 = 1 - bb * (1 + d ^ 2) := by
  ring

/-- The relative reaction current 1 − exp(−s/tc) satisfies the charging equation of the interface: tc times its time derivative, plus the relative reaction current itself, equals 1. -/
theorem reaction_current_satisfies_charging_equation (s tc jr : ℝ) (hs : 0 < s) (htc : 0 < tc) (ejr : jr = 1 - exp ((-s) / tc)) :
    tc * deriv (fun s ↦ 1 - exp ((-s) / tc)) s + jr = 1 := by
  subst ejr
  have hder : HasDerivAt (fun s ↦ 1 - exp ((-s) / tc)) _ s :=
    ((hasDerivAt_id' _).fun_neg.div_const tc).exp.const_sub 1
  rw [hder.deriv]
  field_simp
  ring

/-- The derivative of the cooled film's relative thickness with respect to the thermal strain y, taken at y = 0, is 2(1 − k). -/
theorem thickness_slope_at_zero_thermal_strain (k : ℝ) (hk : 0 < k) :
    deriv (fun y ↦ (1 + y) ^ 3 * (1 - y - 2 * k * y)) 0 = 2 * (1 - k) := by
  have hder : HasDerivAt (fun y ↦ (1 + y) ^ 3 * (1 - y - 2 * k * y)) _ 0 :=
    (((hasDerivAt_id' _).const_add 1).fun_pow 3).fun_mul (((hasDerivAt_id' _).const_sub 1).fun_sub ((hasDerivAt_id' _).const_mul (2 * k)))
  rw [hder.deriv]
  ring

end ElectroplatedGoldPadsUnequalCurrentsInterface
